import Mathlib

/-!
# Coherence time of thermal light from photoelectron counts in a short gate

Thermal light in one polarisation and one spatial mode has field coherence |g(τ)| = exp(−|τ|/tc), so tc is the 1/e time of the field coherence. An ideal detector counts photoelectrons in gates of length T. With mean count m, the count variance is m + m²/M, where 1/M, written invM, is the average of |g(t − t′)|² over all pairs of times in the gate. Its closed form, invM = tc/T − tc²/(2T²)·(1 − exp(−2T/tc)), is taken as a premise.

The dimensionless gate length is x = 2T/tc, and f is the value at x of the function f(x) = 2(x − 1 + exp(−x))/x². The symbol K stands for 2f − 2(1 − exp(−x))/x. It is the sensitivity factor in first-order error propagation: at fixed T, the relative error of tc is the absolute error of 1/M divided by K.
-/

open Real

namespace CoherenceTimeOfThermalLightFrom

/-- For positive gate length T and coherence time tc, the closed form of the excess-noise factor 1/M equals 2(x − 1 + exp(−x))/x² at x = 2T/tc. -/
theorem excess_noise_factor_eq_f_of_scaled_gate_length (T tc invM : ℝ) (hT : 0 < T) (htc : 0 < tc)
    (einvM : invM = tc / T - tc ^ 2 / (2 * T ^ 2) * (1 - exp ((-2) * T / tc))) :
    2 * (2 * T / tc - 1 + exp (-(2 * T / tc))) / (2 * T / tc) ^ 2 = invM := by
  subst einvM
  field_simp
  ring

/-- For x > 0, the function f(x) = 2(x − 1 + exp(−x))/x² satisfies −x·df/dx = K, where K = 2f − 2(1 − exp(−x))/x. -/
theorem sensitivity_factor_eq_neg_x_mul_deriv_f (x f K : ℝ) (hx : 0 < x) (ef : f = 2 * (x - 1 + exp (-x)) / x ^ 2)
    (eK : K = 2 * f - 2 * (1 - exp (-x)) / x) :
    (-x) * deriv (fun x ↦ 2 * (x - 1 + exp (-x)) / x ^ 2) x = K := by
  subst eK ef
  have hder : HasDerivAt (fun x ↦ 2 * (x - 1 + exp (-x)) / x ^ 2) _ x :=
    ((((hasDerivAt_id' _).sub_const 1).fun_add (hasDerivAt_id' _).fun_neg.exp).const_mul 2).fun_div ((hasDerivAt_id' _).fun_pow 2) (by positivity)
  rw [hder.deriv]
  field_simp
  ring

end CoherenceTimeOfThermalLightFrom
